import Mathlib

/-!
# Sensitivity of a fluctuating-charge diatomic's polarisability to hardness and bond length

Charge flows between two sites A and B of a diatomic molecule at fixed total charge, minimising an energy quadratic in the charges. The polarisability along the bond, taken here as a premise, is α = R²/D, where R is the bond length and D = J_AA + J_BB − 2J_AB is the stiffness against charge transfer.

In the first two theorems, ja and jb are the site hardnesses J_AA and J_BB, jc is the Coulomb coupling J_AB, Rs is R, Ds is D, als is α, and dj is an increase of J_AA.

In the third, the coupling is assumed to follow the softened Coulomb law J_AB = kk/√(uu + aa²), where kk = 1/(4πε₀), aa is the softening length and uu = R² is the squared bond length. Du is D at uu, so α = uu/Du. Derivatives there are with respect to uu.
-/

open Real

namespace SensitivityOfAFluctuatingChargeDiatomic

/-- With the other hardness, the coupling and the bond length fixed, the logarithmic derivative of the polarisability with respect to the hardness of site A is (J_AA/α)·∂α/∂J_AA = −J_AA/D. -/
theorem polarisability_log_derivative_in_hardness (ja jb jc Rs Ds als : ℝ) (hja : 0 < ja) (hjb : 0 < jb) (hjc : 0 < jc) (hRs : 0 < Rs)
    (hne : Ds ≠ 0) (hne1 : als ≠ 0) (hne2 : ja + jb - 2 * jc ≠ 0)
    (eDs : Ds = ja + jb - 2 * jc) (eals : als = Rs ^ 2 / Ds) :
    deriv (fun ja ↦ Rs ^ 2 / (ja + jb - 2 * jc)) ja * ja / als = (-ja) / Ds := by
  subst eals eDs
  have hder : HasDerivAt (fun ja ↦ Rs ^ 2 / (ja + jb - 2 * jc)) _ ja :=
    (hasDerivAt_const _ (Rs ^ 2)).fun_div (((hasDerivAt_id' _).add_const jb).sub_const (2 * jc)) hne2
  rw [hder.deriv]
  field_simp
  ring

/-- Raising the hardness of site A by dj, with the other parameters fixed, changes the polarisability by the exact fraction −dj/(D + dj). -/
theorem polarisability_exact_relative_change_on_hardening (ja jb jc Rs dj Ds als : ℝ) (hja : 0 < ja) (hjb : 0 < jb) (hjc : 0 < jc) (hRs : 0 < Rs)
    (hdj : 0 < dj) (hne : Ds ≠ 0) (hne1 : als ≠ 0) (hne2 : ja + dj + jb - 2 * jc ≠ 0)
    (hne3 : Ds + dj ≠ 0) (eDs : Ds = ja + jb - 2 * jc) (eals : als = Rs ^ 2 / Ds) :
    Rs ^ 2 / (ja + dj + jb - 2 * jc) / als - 1 = (-dj) / (Ds + dj) := by
  subst eals eDs
  field_simp
  ring

/-- For the softened Coulomb coupling and u = R², the logarithmic derivative of the polarisability with respect to bond length, written as (2u/α)·dα/du, equals 2(D − u·dD/du)/D. -/
theorem polarisability_log_derivative_in_bond_length (ja jb kk aa uu Du : ℝ) (hja : 0 < ja) (hjb : 0 < jb) (hkk : 0 < kk) (haa : 0 < aa)
    (huu : 0 < uu) (hne : uu / Du ≠ 0) (hne1 : ja + jb - 2 * kk / √(uu + aa ^ 2) ≠ 0)
    (hne2 : Du ≠ 0) (eDu : Du = ja + jb - 2 * kk / √(uu + aa ^ 2)) :
    2 * uu * deriv (fun uu ↦ uu / (ja + jb - 2 * kk / √(uu + aa ^ 2))) uu / (uu / Du) = 2 * (Du - uu * deriv (fun uu ↦ ja + jb - 2 * kk / √(uu + aa ^ 2)) uu) / Du := by
  subst eDu
  have hder1 : HasDerivAt (fun uu ↦ uu / (ja + jb - 2 * kk / √(uu + aa ^ 2))) _ uu :=
    (hasDerivAt_id' _).fun_div (((hasDerivAt_const _ (2 * kk)).fun_div (((hasDerivAt_id' _).add_const (aa ^ 2)).sqrt (by positivity)) (by positivity)).const_sub (ja + jb)) hne1
  have hder2 : HasDerivAt (fun uu ↦ ja + jb - 2 * kk / √(uu + aa ^ 2)) _ uu :=
    ((hasDerivAt_const _ (2 * kk)).fun_div (((hasDerivAt_id' _).add_const (aa ^ 2)).sqrt (by positivity)) (by positivity)).const_sub (ja + jb)
  rw [hder1.deriv, hder2.deriv]
  field_simp

end SensitivityOfAFluctuatingChargeDiatomic
